import Mathlib

/-!
# Heat balance and hole diffusion length in a forward-biased p-n diode

A silicon p-n diode with long neutral bases is forward biased in the steady state at uniform temperature t. Both contacts are of the same metal, without voltage drops at the interfaces. Jsum is the total current density and va the applied voltage. The thermopowers are pa deep in the p side, pb deep in the n side and pm in the metal.

In the n base, holes move by diffusion and recombine at low injection with a constant lifetime. Joule heat is neglected there, so the heat density (heat released per volume and time) decays exponentially with distance from the depletion region. Its values are h1 and h2 at the distances y1 and y2 from the n-side depletion edge. The decay length is the hole diffusion length lsym = (y2 − y1)/ln(h1/h2).
-/

open Real

namespace HeatBalanceAndHoleDiffusionLength

/-- For positive values of all three thermopowers, the heats released per area and time in the semiconductor and at the two contacts add up to the current density times the applied voltage. -/
theorem semiconductor_and_contact_heats_sum_to_electrical_power (t Jsum va pa pb pm : ℝ) (ht : 0 < t) (hJsum : 0 < Jsum) (hva : 0 < va) (hpa : 0 < pa)
    (hpb : 0 < pb) (hpm : 0 < pm) :
    Jsum * (va + t * (pa - pb)) + Jsum * t * (pm - pa) + Jsum * t * (pb - pm) = Jsum * va := by
  ring

/-- The relative sensitivity of the hole diffusion length to the heat density at the first plane, with the other heat density and both positions fixed, is −1/ln(h1/h2). -/
theorem relative_sensitivity_of_diffusion_length_to_first_heat_density (h1 h2 y1 y2 lsym : ℝ) (hh1 : 0 < h1) (hh2 : 0 < h2) (hy1 : 0 < y1) (hy2 : 0 < y2)
    (hne : log (h1 / h2) ≠ 0) (hne1 : lsym ≠ 0) (elsym : lsym = (y2 - y1) / log (h1 / h2)) :
    h1 * deriv (fun h1 ↦ (y2 - y1) / log (h1 / h2)) h1 / lsym = (-1) / log (h1 / h2) := by
  subst elsym
  have hder : HasDerivAt (fun h1 ↦ (y2 - y1) / log (h1 / h2)) _ h1 :=
    (hasDerivAt_const _ (y2 - y1)).fun_div (((hasDerivAt_id' _).div_const h2).log (by positivity)) hne
  rw [hder.deriv]
  grind

end HeatBalanceAndHoleDiffusionLength
